import Mathlib

/-!
# Pairing field and pair amplitude in the reduced BCS model

A pair of electron states with energy x, measured from the chemical potential, is coupled to a real pairing field y. In units with k_BT = 1, its grand potential is taken as Ω₁ = x − 2 ln(2 cosh(E/2)), where E = √(x² + y²). For real y, the derivative ∂Ω₁/∂y is −2 times the pair amplitude.

In the reduced BCS model, many such pairs attract each other with coupling strength g. For product states, the interaction energy is −gp² to leading order in the number of pairs, where p is the sum of all pair amplitudes. An auxiliary variable s decouples the pairs, each of which then sees the external pairing field plus gs. The quantities x, y, g, p and s are all taken real and positive.
-/

open Real

namespace PairingFieldAndPairAmplitudeIn

/-- For positive x and y, the derivative of the grand potential x − 2 ln(2 cosh(E/2)) with respect to the pairing field y, at fixed level energy x, is −(y/E) tanh(E/2), where E = √(x² + y²). -/
theorem pair_grand_potential_deriv_pairing_field (x y : ℝ) (hx : 0 < x) (hy : 0 < y) :
    deriv (fun y ↦ x - 2 * log (2 * cosh (√(x ^ 2 + y ^ 2) / 2))) y = (-y) / √(x ^ 2 + y ^ 2) * tanh (√(x ^ 2 + y ^ 2) / 2) := by
  have hder : HasDerivAt (fun y ↦ x - 2 * log (2 * cosh (√(x ^ 2 + y ^ 2) / 2))) _ y :=
    ((((((((hasDerivAt_id' _).fun_pow 2).const_add (x ^ 2)).sqrt (by positivity)).div_const 2).cosh.const_mul 2).log (by positivity)).const_mul 2).const_sub x
  rw [hder.deriv]
  simp only [Real.sinh_eq, Real.cosh_eq, Real.tanh_eq_sinh_div_cosh]
  field_simp
  ring

/-- The decoupled expression gs² − 2gsp, which is linear in the total pair amplitude p, equals the interaction energy −gp² plus g(s − p)². -/
theorem decoupled_energy_eq_interaction_energy_add_square (s p g : ℝ) (hs : 0 < s) (hp : 0 < p) (hg : 0 < g) :
    (-g) * p ^ 2 + g * (s - p) ^ 2 = g * s ^ 2 - 2 * g * s * p := by
  ring

end PairingFieldAndPairAmplitudeIn
